import Mathlib

/-!
# Pressure in a pumped chamber with and without gas release from the walls

A chamber of gas volume Vc holds a process gas, and a pump removes gas volume at the constant rate Sp. The gas is ideal, its temperature is constant, and it is mixed so well that its partial pressure p is uniform. The inlet closes at time zero, when the partial pressure is pz; t is the time since then. No gas is consumed in the chamber. The walls either exchange no gas with the chamber or release it at the constant throughput qr, in units of pressure times volume per time. The balance of the gas then reads Vc·dp/dt = −Sp·p without release and Vc·dp/dt = qr − Sp·p with it.
-/

open Real

namespace PressureInAPumpedChamberWith

/-- Without wall release, the pressure p(t) = pz·exp(−Sp·t/Vc) satisfies the balance Vc·dp/dt = −Sp·p at every time t > 0. -/
theorem exponential_decay_satisfies_pumping_balance (t Sp Vc pz : ℝ) (ht : 0 < t) (hSp : 0 < Sp) (hVc : 0 < Vc) (hpz : 0 < pz) :
    Vc * deriv (fun t ↦ pz * exp ((-Sp) * t / Vc)) t = (-Sp) * pz * exp ((-Sp) * t / Vc) := by
  have hder : HasDerivAt (fun t ↦ pz * exp ((-Sp) * t / Vc)) _ t :=
    (((hasDerivAt_id' _).const_mul (-Sp)).div_const Vc).exp.const_mul pz
  rw [hder.deriv]
  field_simp

/-- With wall release at the constant throughput qr, the pressure p(t) = qr/Sp + (pz − qr/Sp)·exp(−Sp·t/Vc) satisfies the balance Vc·dp/dt = qr − Sp·p at every time t > 0. -/
theorem pressure_with_wall_release_satisfies_balance (t Sp Vc pz qr : ℝ) (ht : 0 < t) (hSp : 0 < Sp) (hVc : 0 < Vc) (hpz : 0 < pz)
    (hqr : 0 < qr) :
    Vc * deriv (fun t ↦ qr / Sp + (pz - qr / Sp) * exp ((-Sp) * t / Vc)) t = qr - Sp * (qr / Sp + (pz - qr / Sp) * exp ((-Sp) * t / Vc)) := by
  have hder : HasDerivAt (fun t ↦ qr / Sp + (pz - qr / Sp) * exp ((-Sp) * t / Vc)) _ t :=
    ((((hasDerivAt_id' _).const_mul (-Sp)).div_const Vc).exp.const_mul (pz - qr / Sp)).const_add (qr / Sp)
  rw [hder.deriv]
  field_simp
  ring

end PressureInAPumpedChamberWith
